import Mathlib

/-!
# Volume and enthalpy of a solid phase with quadratic energy under pressure

A solid phase is under hydrostatic pressure p. Its static energy per atom is modelled as a quadratic function of the volume per atom w, namely bz·(w − vz)²/(2·vz), counted from the energy minimum. Here vz is the volume per atom at zero pressure and bz is the bulk modulus at zero pressure. The volume per atom at pressure p is vq = vz·(1 − p/bz). The enthalpy per atom at pressure p is hq, the energy at vq plus p·vq, counted from the same energy minimum. The quantities vz, bz and p are positive.
-/

open Real

namespace VolumeAndEnthalpyOfASolid

/-- The negative derivative of the model energy with respect to volume, taken at the volume vq, equals the pressure p. -/
theorem neg_deriv_energy_eq_pressure (vz bz p vq : ℝ) (hvz : 0 < vz) (hbz : 0 < bz) (hp : 0 < p)
    (evq : vq = vz * (1 - p / bz)) :
    -deriv (fun w ↦ bz * (w - vz) ^ 2 / (2 * vz)) vq = p := by
  subst evq
  have hder : HasDerivAt (fun w ↦ bz * (w - vz) ^ 2 / (2 * vz)) _ (vz * (1 - p / bz)) :=
    ((((hasDerivAt_id' _).sub_const vz).fun_pow 2).const_mul bz).div_const (2 * vz)
  rw [hder.deriv]
  grind

/-- The derivative of the enthalpy per atom with respect to pressure, with the volume following the pressure, equals the volume per atom vq. -/
theorem deriv_enthalpy_eq_volume (vz bz p vq : ℝ) (hvz : 0 < vz) (hbz : 0 < bz) (hp : 0 < p)
    (evq : vq = vz * (1 - p / bz)) :
    deriv (fun p ↦ bz * (vz * (1 - p / bz) - vz) ^ 2 / (2 * vz) + p * (vz * (1 - p / bz))) p = vq := by
  subst evq
  have hder : HasDerivAt (fun p ↦ bz * (vz * (1 - p / bz) - vz) ^ 2 / (2 * vz) + p * (vz * (1 - p / bz))) _ p :=
    ((((((((hasDerivAt_id' _).div_const bz).const_sub 1).const_mul vz).sub_const vz).fun_pow 2).const_mul bz).div_const (2 * vz)).fun_add ((hasDerivAt_id' _).fun_mul ((((hasDerivAt_id' _).div_const bz).const_sub 1).const_mul vz))
  rw [hder.deriv]
  grind

/-- The enthalpy per atom hq is the pressure times the zero-pressure volume, minus the square of the pressure times that volume divided by twice the bulk modulus bz. -/
theorem enthalpy_eq_quadratic_in_pressure (vz bz p vq hq : ℝ) (hvz : 0 < vz) (hbz : 0 < bz) (hp : 0 < p)
    (evq : vq = vz * (1 - p / bz)) (ehq : hq = bz * (vq - vz) ^ 2 / (2 * vz) + p * vq) :
    hq = p * vz - p ^ 2 * vz / (2 * bz) := by
  subst ehq evq
  field_simp
  ring

end VolumeAndEnthalpyOfASolid
